import Mathlib

/-!
# Stretched H₂ in a minimal basis: identities for the bonding–antibonding gap and density difference

In H₂ (atomic units), protons A and B, a distance r apart, carry 1s orbitals a, b of exponent 1, with values fa, fb at a point. Their overlap is s or Sx. The bonding and antibonding orbitals are g=(a+b)/√(2(1+s)) and u=(a−b)/√(2(1−s)). With r_B the electron's distance from B, j0=⟨a|1/r_B|a⟩, and k0 or kx is ⟨a|1/r_B|b⟩. The one-electron Hamiltonian h has elements h_aa=−1/2−j0 and h_ab=−s/2−k0. The electron repulsion integrals are u0=(a²|a²), equal to 5/8, c0=(a²|b²), l0=(a²|ab), x0=(ab|ab), J_gg=(g²|g²) and J_uu=(u²|u²). Half the energy gap between the configurations with u and with g doubly occupied is D=h_uu−h_gg+(J_uu−J_gg)/2; Dpoly is the factor multiplying exp(−r) in its large-r expansion. The closed forms of the integrals and the expressions for the matrix elements are taken as given.
-/

open Real

namespace StretchedHInAMinimalBasis

/-- The difference between the one-electron energies h_uu = (h_aa − h_ab)/(1 − s) and h_gg = (h_aa + h_ab)/(1 + s) equals 2(k0 − s·j0)/(1 − s²). -/
theorem one_electron_antibonding_bonding_gap (j0 k0 s : ℝ) (hj0 : 0 < j0) (hk0 : 0 < k0) (hs : 0 < s) (hne : 1 - s ≠ 0)
    (hne1 : 1 - s ^ 2 ≠ 0) :
    ((-1) / 2 - j0 - ((-s) / 2 - k0)) / (1 - s) - ((-1) / 2 - j0 + ((-s) / 2 - k0)) / (1 + s) = 2 * (k0 - s * j0) / (1 - s ^ 2) := by
  field_simp
  ring

/-- With J_uu and J_gg written in atomic integrals, the repulsion part (J_uu − J_gg)/2 of the half gap D equals [s(u0 + c0 + 2·x0) − 2·l0(1 + s²)]/(1 − s²)². -/
theorem half_difference_of_orbital_coulomb_repulsions (u0 c0 l0 x0 s : ℝ) (hu0 : 0 < u0) (hc0 : 0 < c0) (hl0 : 0 < l0) (hx0 : 0 < x0)
    (hs : 0 < s) (hne : 2 * (1 - s) ^ 2 ≠ 0) (hne1 : (1 - s ^ 2) ^ 2 ≠ 0) :
    ((u0 + c0 - 4 * l0 + 2 * x0) / (2 * (1 - s) ^ 2) - (u0 + c0 + 4 * l0 + 2 * x0) / (2 * (1 + s) ^ 2)) / 2 = (s * (u0 + c0 + 2 * x0) - 2 * l0 * (1 + s ^ 2)) / (1 - s ^ 2) ^ 2 := by
  grind

/-- The terms of the half gap D with a single factor exp(−r), namely 2·kx − Sx/r + 5·Sx/8 minus twice the exp(−r) part of the integral (a²|ab), sum to exp(−r)·(5r²/24 + 7r/24 + 11/8 − 13/(8r)). -/
theorem half_gap_leading_exponential_terms_collected (r Dpoly Sx kx : ℝ) (hr : 0 < r)
    (eDpoly : Dpoly = 5 * r ^ 2 / 24 + 7 * r / 24 + 11 / 8 - 13 / (8 * r))
    (eSx : Sx = exp (-r) * (1 + r + r ^ 2 / 3)) (ekx : kx = exp (-r) * (1 + r)) :
    2 * kx - Sx / r + 5 * Sx / 8 - 2 * exp (-r) * (r + 1 / 8 + 5 / (16 * r)) = exp (-r) * Dpoly := by
  subst ekx eSx eDpoly
  field_simp
  ring

/-- The overlap Sx = exp(−r)(1 + r + r²/3) minus the integral kx = exp(−r)(1 + r) equals r²·exp(−r)/3. -/
theorem overlap_minus_attraction_integral (r Sx kx : ℝ) (hr : 0 < r) (eSx : Sx = exp (-r) * (1 + r + r ^ 2 / 3))
    (ekx : kx = exp (-r) * (1 + r)) :
    Sx - kx = r ^ 2 * exp (-r) / 3 := by
  subst ekx eSx
  ring

/-- At a point where the atomic orbitals have the values fa and fb, the antibonding orbital density u² minus the bonding orbital density g² equals [s(fa² + fb²) − 2·fa·fb]/(1 − s²). -/
theorem antibonding_minus_bonding_orbital_density (fa fb s : ℝ) (hfa : 0 < fa) (hfb : 0 < fb) (hs : 0 < s) (hne : 2 * (1 - s) ≠ 0)
    (hne1 : 1 - s ^ 2 ≠ 0) :
    (fa - fb) ^ 2 / (2 * (1 - s)) - (fa + fb) ^ 2 / (2 * (1 + s)) = (s * (fa ^ 2 + fb ^ 2) - 2 * fa * fb) / (1 - s ^ 2) := by
  grind

end StretchedHInAMinimalBasis
